import Mathlib

/-!
# Sheath edge of a plasma with negative ions

A negatively biased probe draws cold, singly charged positive ions from rest, without collisions, out of a plasma whose electrons and negative ions obey Boltzmann relations. The presheath is quasineutral, and the sheath edge is placed at the marginal Bohm condition.

g is the electron temperature divided by the negative-ion temperature, and w = 1/g. The density ratio of negative ions to electrons is b in the bulk and a at the sheath edge, and y = 1/a. The premises give b/a = exp((g − 1)(1 + a)/(2(1 + g·a))).

p = −eφ/Tₑ, where φ is the potential relative to the bulk and Tₑ the electron temperature in energy units. t is the positive-ion flux density at the sheath edge, divided by the bulk electron density and by √(Tₑ/M), with M the positive-ion mass. The sheath is thin, so this flux density is constant across it.
-/

open Real

namespace SheathEdgeOfAPlasmaWith

/-- The derivative of b/a with respect to the edge ratio a, at fixed g, is −((g − 1)²/2)·exp((g − 1)/2) at a = 0. -/
theorem deriv_bulk_to_edge_ratio_at_zero_edge_ratio (g : ℝ) (hg : 0 < g) (hne : 2 * (1 + g * 0) ≠ 0) :
    deriv (fun a ↦ exp ((g - 1) * (1 + a) / (2 * (1 + g * a)))) 0 = (-(g - 1) ^ 2) / 2 * exp ((g - 1) / 2) := by
  have hder : HasDerivAt (fun a ↦ exp ((g - 1) * (1 + a) / (2 * (1 + g * a)))) _ 0 :=
    ((((hasDerivAt_id' _).const_add 1).const_mul (g - 1)).fun_div ((((hasDerivAt_id' _).const_mul g).const_add 1).const_mul 2) (by positivity)).exp
  rw [hder.deriv]
  ring

/-- The derivative of b/a with respect to the inverse edge ratio y, at fixed g, is 2β²·exp(β) at y = 0, where β = (g − 1)/(2g). -/
theorem deriv_bulk_to_edge_ratio_at_zero_inverse_edge_ratio (g : ℝ) (hg : 0 < g) (hne : 2 * (0 + g) ≠ 0) :
    deriv (fun y ↦ exp ((g - 1) * (1 + y) / (2 * (y + g)))) 0 = 2 * ((g - 1) / (2 * g)) ^ 2 * exp ((g - 1) / (2 * g)) := by
  have hder : HasDerivAt (fun y ↦ exp ((g - 1) * (1 + y) / (2 * (y + g)))) _ 0 :=
    ((((hasDerivAt_id' _).const_add 1).const_mul (g - 1)).fun_div (((hasDerivAt_id' _).add_const g).const_mul 2) (by positivity)).exp
  rw [hder.deriv]
  ring

/-- The derivative of ln(b/a) with respect to the inverse temperature ratio w, at a fixed edge ratio a, is −(1 + a)²/(2a²) at w = 0. -/
theorem deriv_log_bulk_to_edge_ratio_at_zero_inverse_temperature_ratio (a : ℝ) (ha : 0 < a) (hne : 2 * (0 + a) ≠ 0) :
    deriv (fun w ↦ (1 - w) * (1 + a) / (2 * (w + a))) 0 = (-(1 + a) ^ 2) / (2 * a ^ 2) := by
  have hder : HasDerivAt (fun w ↦ (1 - w) * (1 + a) / (2 * (w + a))) _ 0 :=
    (((hasDerivAt_id' _).const_sub 1).mul_const (1 + a)).fun_div (((hasDerivAt_id' _).add_const a).const_mul 2) (by positivity)
  rw [hder.deriv]
  ring

/-- The derivative of t·√(2p) + exp(−p) + b·exp(−g·p)/g with respect to p is (t − √(2p)·(exp(−p) + b·exp(−g·p)))/√(2p). This is the net charge density in the sheath, in units of the elementary charge times the bulk electron density. -/
theorem deriv_sheath_integral_eq_net_charge_density (g b t p : ℝ) (hg : 0 < g) (hb : 0 < b) (ht : 0 < t) (hp : 0 < p) :
    deriv (fun p ↦ t * √(2 * p) + exp (-p) + b * exp ((-g) * p) / g) p = (t - √(2 * p) * (exp (-p) + b * exp ((-g) * p))) / √(2 * p) := by
  have hder : HasDerivAt (fun p ↦ t * √(2 * p) + exp (-p) + b * exp ((-g) * p) / g) _ p :=
    (((((hasDerivAt_id' _).const_mul 2).sqrt (by positivity)).const_mul t).fun_add (hasDerivAt_id' _).fun_neg.exp).fun_add ((((hasDerivAt_id' _).const_mul (-g)).exp.const_mul b).div_const g)
  rw [hder.deriv]
  field_simp
  ring

end SheathEdgeOfAPlasmaWith
